import Mathlib

/-!
# Capacitance of a classical hole inversion layer

A classical, non-degenerate hole inversion layer forms in an n-type semiconductor of permittivity ep; th is kT, qs the elementary charge, pb and nb the bulk hole and electron densities.

With holes as the only space charge, a trial profile (Ns/a)·f(x/a) in depth x has sheet density Ns and width a; its free energy is ideal-gas plus field energy. The normalised shape f gives sg = ∫f·ln(f)dt and cf = ½∫(∫ₜ^∞f)²dt. The equilibrium width is ag, or aopt for exponential f. The profile psurf/(1+x/lm)² has surface density psurf and median depth lm.

With electrons and uniform, fully ionised donors included, v is qs/th times the surface band bending, G(v) = pb·(exp(v)−v−1) + nb·(exp(−v)+v−1), Gs is its value, and the total charge per area is √(2·ep·th·G).

Qv is the hole charge and Cv the oxide capacitance, both per area.
-/

open Real

namespace CapacitanceOfAClassicalHoleInversion

/-- For the exponential profile, the derivative of the free energy per area with respect to the width a, at fixed sheet density, is −Ns·th/a + qs²·Ns²/(4·ep). -/
theorem exponential_free_energy_deriv_width (a Ns th qs ep pb : ℝ) (ha : 0 < a) (hNs : 0 < Ns) (hth : 0 < th) (hqs : 0 < qs)
    (hep : 0 < ep) (hpb : 0 < pb) :
    deriv (fun a ↦ Ns * th * (log (Ns / (a * pb)) - 2) + qs ^ 2 * Ns ^ 2 * a / (4 * ep)) a = (-Ns) * th / a + qs ^ 2 * Ns ^ 2 / (4 * ep) := by
  have hder : HasDerivAt (fun a ↦ Ns * th * (log (Ns / (a * pb)) - 2) + qs ^ 2 * Ns ^ 2 * a / (4 * ep)) _ a :=
    (((((hasDerivAt_const _ Ns).fun_div ((hasDerivAt_id' _).mul_const pb) (by positivity)).log (by positivity)).sub_const 2).const_mul (Ns * th)).fun_add (((hasDerivAt_id' _).const_mul (qs ^ 2 * Ns ^ 2)).div_const (4 * ep))
  rw [hder.deriv]
  field_simp
  ring

/-- At the width aopt = 4·ep·th/(qs²·Ns), the entropy and field terms in the width derivative of the free energy have equal magnitude: Ns·th/aopt = qs²·Ns²/(4·ep). -/
theorem entropy_and_field_terms_balance_at_equilibrium_width (Ns th qs ep aopt : ℝ) (hNs : 0 < Ns) (hth : 0 < th) (hqs : 0 < qs) (hep : 0 < ep)
    (eaopt : aopt = 4 * ep * th / (qs ^ 2 * Ns)) :
    Ns * th / aopt = qs ^ 2 * Ns ^ 2 / (4 * ep) := by
  subst eaopt
  field_simp

/-- For a profile with shape constants sg and cf, the derivative of the free energy per area with respect to the width a, at fixed sheet density, is Ns·th·(1/ag − 1/a), where ag = ep·th/(cf·qs²·Ns). -/
theorem general_shape_free_energy_deriv_width (a Ns th qs ep pb cf sg ag : ℝ) (ha : 0 < a) (hNs : 0 < Ns) (hth : 0 < th) (hqs : 0 < qs)
    (hep : 0 < ep) (hpb : 0 < pb) (hcf : 0 < cf) (eag : ag = ep * th / (cf * qs ^ 2 * Ns)) :
    deriv (fun a ↦ Ns * th * (log (Ns / (a * pb)) - 1 + sg) + cf * qs ^ 2 * Ns ^ 2 * a / ep) a = Ns * th * (1 / ag - 1 / a) := by
  subst eag
  have hder : HasDerivAt (fun a ↦ Ns * th * (log (Ns / (a * pb)) - 1 + sg) + cf * qs ^ 2 * Ns ^ 2 * a / ep) _ a :=
    ((((((hasDerivAt_const _ Ns).fun_div ((hasDerivAt_id' _).mul_const pb) (by positivity)).log (by positivity)).sub_const 1).add_const sg).const_mul (Ns * th)).fun_add (((hasDerivAt_id' _).const_mul (cf * qs ^ 2 * Ns ^ 2)).div_const ep)
  rw [hder.deriv]
  field_simp
  ring

/-- For the algebraic profile with psurf = 2·ep·th/(qs²·lm²) and hole charge Q = qs·psurf·lm, the capacitance expression qs·Q/(2·th) equals ep/lm, the capacitance per area of a slab of thickness lm. -/
theorem algebraic_profile_capacitance_eq_slab_capacitance (th qs ep lm psurf : ℝ) (hth : 0 < th) (hqs : 0 < qs) (hep : 0 < ep) (hlm : 0 < lm)
    (epsurf : psurf = 2 * ep * th / (qs ^ 2 * lm ^ 2)) :
    qs * (qs * psurf * lm) / (2 * th) = ep / lm := by
  subst epsurf
  field_simp

/-- Take the gate voltage toward inversion, up to a constant, as V = (2·th/qs)·ln(Qv) + Qv/Cv, its form when the hole charge dominates. The ratio of gate to oxide capacitance, 1/(Cv·dV/dQv), then equals Qv/(Qv + 2·th·Cv/qs). -/
theorem gate_to_oxide_capacitance_ratio (th qs Qv Cv : ℝ) (hth : 0 < th) (hqs : 0 < qs) (hQv : 0 < Qv) (hCv : 0 < Cv)
    (hne : Cv * deriv (fun Qv ↦ 2 * th / qs * log Qv + Qv / Cv) Qv ≠ 0) :
    1 / (Cv * deriv (fun Qv ↦ 2 * th / qs * log Qv + Qv / Cv) Qv) = Qv / (Qv + 2 * th * Cv / qs) := by
  have hder : HasDerivAt (fun Qv ↦ 2 * th / qs * log Qv + Qv / Cv) _ Qv :=
    (((hasDerivAt_id' _).log (by positivity)).const_mul (2 * th / qs)).fun_add ((hasDerivAt_id' _).div_const Cv)
  rw [hder.deriv]
  field_simp
  ring

end CapacitanceOfAClassicalHoleInversion
